import Mathlib

/-!
# Stepwise two-photon exposure: intermediate population and threshold dose

A first photon turns a sensitizer molecule into an intermediate, and a second converts the intermediate into a permanent product. The photon flux Fx (per area and time) is constant, and depletion is weak: the ground-state fraction is set to 1. The cross-sections sg1 and sg2 are those for absorption by the ground state and the intermediate, each times the yield of its step. The intermediate has lifetime ta without light and total loss rate kk = 1/ta + sg2·Fx; bl is its fraction at time t after exposure starts, from zero. The threshold is a small fixed product fraction y. With a steady intermediate population, the threshold dose, in photons per area, is (y/sg1)(1 + 1/zz), where zz = sg2·ta·Fx, also written z. Its high-flux limit is y/sg1.
-/

open Real

namespace StepwiseTwoPhotonExposureIntermediatePopulation

/-- For weak depletion, the time derivative of the intermediate fraction equals its formation rate sg1·Fx minus its loss rate kk·bl. -/
theorem intermediate_fraction_satisfies_rate_equation (sg1 sg2 Fx ta t kk bl : ℝ) (hsg1 : 0 < sg1) (hsg2 : 0 < sg2) (hFx : 0 < Fx)
    (hta : 0 < ta) (ht : 0 < t) (ekk : kk = 1 / ta + sg2 * Fx)
    (ebl : bl = sg1 * Fx / kk * (1 - exp ((-kk) * t))) :
    deriv (fun t ↦ sg1 * Fx / (1 / ta + sg2 * Fx) * (1 - exp ((-(1 / ta + sg2 * Fx)) * t))) t = sg1 * Fx - kk * bl := by
  subst ebl ekk
  have hder : HasDerivAt (fun t ↦ sg1 * Fx / (1 / ta + sg2 * Fx) * (1 - exp ((-(1 / ta + sg2 * Fx)) * t))) _ t :=
    (((hasDerivAt_id' _).const_mul (-(1 / ta + sg2 * Fx))).exp.const_sub 1).const_mul (sg1 * Fx / (1 / ta + sg2 * Fx))
  rw [hder.deriv]
  field_simp
  ring

/-- The dose Fx/kk, the long-time limit of the dose spent on building up the intermediate population, is divided by the steady-population threshold dose. The ratio equals the square of the conversion probability zz/(1 + zz), divided by sg2 times the high-flux threshold dose y/sg1. -/
theorem buildup_dose_bound_over_threshold_dose (sg1 sg2 Fx ta y kk zz : ℝ) (hsg1 : 0 < sg1) (hsg2 : 0 < sg2) (hFx : 0 < Fx)
    (hta : 0 < ta) (hy : 0 < y) (ekk : kk = 1 / ta + sg2 * Fx) (ezz : zz = sg2 * ta * Fx) :
    Fx / kk / (y / sg1 * (1 + 1 / zz)) = (zz / (1 + zz)) ^ 2 / (sg2 * y / sg1) := by
  subst ezz ekk
  field_simp
  ring

/-- The threshold dose relative to its high-flux limit, 1 + 1/z, has the local exponent −1/(1 + z) with respect to the dimensionless flux z. -/
theorem local_exponent_of_threshold_dose (z : ℝ) (hz : 0 < z) :
    z * deriv (fun z ↦ log (1 + 1 / z)) z = (-1) / (1 + z) := by
  have hder : HasDerivAt (fun z ↦ log (1 + 1 / z)) _ z :=
    (((hasDerivAt_const _ 1).fun_div (hasDerivAt_id' _) (by positivity)).const_add 1).log (by positivity)
  rw [hder.deriv]
  field_simp
  ring

end StepwiseTwoPhotonExposureIntermediatePopulation
